import Mathlib

/-!
# Polar order in the spherical random-bond random-field model

Many sites carry real polarisation variables Sᵢ, coupled by Gaussian random bonds and exposed to Gaussian random fields of mean zero. The site average of ⟨Sᵢ²⟩ is fixed at 1, and the number of sites N tends to infinity. P is the site average of ⟨Sᵢ⟩, and q that of ⟨Sᵢ⟩².

The bonds have mean j0/N and, between different sites, variance j²/N; d is the variance of the random fields. t is the thermal energy kT, and g stands for (1 − q)/(kT). f is the uniform field energy, the applied part plus j0·P, so that P = g·f. qs is q in general, qos is q in the polar phase at vanishing applied field, and qcs is q at the polar transition, whose thermal energy is tcs.
-/

open Real

namespace PolarOrderInTheSphericalRandom

/-- If q equals (d + f²)g²/(1 − j²g²), then it satisfies the self-consistency equation q = g²(j²q + d) + P², with P = g·f. -/
theorem order_parameter_self_consistency (g j d f qs : ℝ) (hg : 0 < g) (hj : 0 < j) (hd : 0 < d) (hf : 0 < f)
    (hne : 1 - j ^ 2 * g ^ 2 ≠ 0) (eqs : qs = (d + f ^ 2) * g ^ 2 / (1 - j ^ 2 * g ^ 2)) :
    qs = g ^ 2 * (j ^ 2 * qs + d) + (g * f) ^ 2 := by
  subst eqs
  grind

/-- At the thermal energy tcs = j0(1 − d/(j0² − j²)), the value q = d/(j0² − j²) solves the self-consistency equation for q with zero polarisation. -/
theorem critical_order_parameter_solves_unpolarised_equation (j j0 d qcs tcs : ℝ) (hj : 0 < j) (hj0 : 0 < j0) (hd : 0 < d) (hne : j0 ^ 2 - j ^ 2 ≠ 0)
    (hne1 : tcs ^ 2 ≠ 0) (eqcs : qcs = d / (j0 ^ 2 - j ^ 2))
    (etcs : tcs = j0 * (1 - d / (j0 ^ 2 - j ^ 2))) :
    qcs = (1 - qcs) ^ 2 / tcs ^ 2 * (j ^ 2 * qcs + d) := by
  subst etcs eqcs
  grind

/-- With q = 1 − t/j0, the squared polarisation given by the self-consistency equation for q is (1 − j²/j0²)(tcs − t)/j0. -/
theorem squared_polarisation_linear_in_temperature (j j0 d t qos tcs : ℝ) (hj : 0 < j) (hj0 : 0 < j0) (hd : 0 < d) (ht : 0 < t)
    (hne : j0 ^ 2 - j ^ 2 ≠ 0) (eqos : qos = 1 - t / j0)
    (etcs : tcs = j0 * (1 - d / (j0 ^ 2 - j ^ 2))) :
    qos - (1 - qos) ^ 2 / t ^ 2 * (j ^ 2 * qos + d) = (1 - j ^ 2 / j0 ^ 2) * (tcs - t) / j0 := by
  subst etcs eqos
  field_simp
  ring

end PolarOrderInTheSphericalRandom
